import Mathlib

/-!
# Kirk effect in an n-p-n transistor: collector field and current-induced base width

An n-p-n transistor carries a steady one-dimensional electron current through its n⁻ collector, from the base edge (x = 0) to the subcollector (x = W). J is the magnitude of the current density, q the elementary charge, Nd the uniform density of ionised donors, ep the permittivity and U the built-in potential plus the reverse collector-base voltage, all of it across the collector. In the space-charge region, electrons move at the saturated velocity v, without diffusion, and holes are absent. "Field" means minus the x-component of the electric field.

J0s = q·v·Nd is the current density at which electrons cancel the donor charge, JKs the critical current density, and d = J − J0s. From JKs upward, holes form a neutral, field-free layer of width ws next to the base, the current-induced base width.
-/

open Real

namespace KirkEffectInAnNP

/-- Without holes in the collector, the linear field profile has the slope q(n − Nd)/ep that Gauss's law requires, with the electron density n = J/(q·v). -/
theorem collector_field_satisfies_gauss_law (x W q Nd v ep U J : ℝ) (hx : 0 < x) (hW : 0 < W) (hq : 0 < q) (hNd : 0 < Nd)
    (hv : 0 < v) (hep : 0 < ep) (hU : 0 < U) (hJ : 0 < J) :
    deriv (fun x ↦ U / W - (J - q * v * Nd) * W / (2 * ep * v) + (J - q * v * Nd) * x / (ep * v)) x = q * (J / (q * v) - Nd) / ep := by
  have hder : HasDerivAt (fun x ↦ U / W - (J - q * v * Nd) * W / (2 * ep * v) + (J - q * v * Nd) * x / (ep * v)) _ x :=
    (((hasDerivAt_id' _).const_mul (J - q * v * Nd)).div_const (ep * v)).const_add (U / W - (J - q * v * Nd) * W / (2 * ep * v))
  rw [hder.deriv]
  field_simp

/-- Without holes in the collector, the linear field profile takes the value U/W + (J − J0s)·W/(2·ep·v) at the subcollector. -/
theorem field_at_subcollector_without_holes (W q Nd v ep U J J0s : ℝ) (hW : 0 < W) (hq : 0 < q) (hNd : 0 < Nd) (hv : 0 < v)
    (hep : 0 < ep) (hU : 0 < U) (hJ : 0 < J) (eJ0s : J0s = q * v * Nd) :
    U / W - (J - q * v * Nd) * W / (2 * ep * v) + (J - q * v * Nd) * W / (ep * v) = U / W + (J - J0s) * W / (2 * ep * v) := by
  subst eJ0s
  ring

/-- At the critical current density JKs, the expression for the field at the base edge is zero. -/
theorem base_edge_field_zero_at_critical_current (W q Nd v ep U JKs : ℝ) (hW : 0 < W) (hq : 0 < q) (hNd : 0 < Nd) (hv : 0 < v)
    (hep : 0 < ep) (hU : 0 < U) (eJKs : JKs = q * v * (Nd + 2 * ep * U / (q * W ^ 2))) :
    U / W - (JKs - q * v * Nd) * W / (2 * ep * v) = 0 := by
  subst eJKs
  field_simp
  ring

/-- With the induced base width ws, the field at the subcollector is twice the voltage U divided by the remaining space-charge length W − ws. -/
theorem field_at_subcollector_with_widened_base (W q Nd v ep U d J0s JKs ws : ℝ) (hW : 0 < W) (hq : 0 < q) (hNd : 0 < Nd) (hv : 0 < v)
    (hep : 0 < ep) (hU : 0 < U) (hd : 0 < d) (hne : W - ws ≠ 0) (eJ0s : J0s = q * v * Nd)
    (eJKs : JKs = q * v * (Nd + 2 * ep * U / (q * W ^ 2)))
    (ews : ws = W * (1 - √((JKs - J0s) / d))) :
    d * (W - W * (1 - √((q * v * (Nd + 2 * ep * U / (q * W ^ 2)) - q * v * Nd) / d))) / (ep * v) = 2 * U / (W - ws) := by
  subst ews eJKs eJ0s
  grind

/-- The formula for the induced base width, differentiated with respect to d, has the slope W/(2(JKs − J0s)) at the critical current density. -/
theorem base_widening_slope_at_critical_current (W q Nd v ep U J0s JKs : ℝ) (hW : 0 < W) (hq : 0 < q) (hNd : 0 < Nd) (hv : 0 < v)
    (hep : 0 < ep) (hU : 0 < U) (hne : JKs - J0s ≠ 0) (hne1 : 2 * (JKs - J0s) ≠ 0)
    (eJ0s : J0s = q * v * Nd) (eJKs : JKs = q * v * (Nd + 2 * ep * U / (q * W ^ 2))) :
    deriv (fun d ↦ W * (1 - √((q * v * (Nd + 2 * ep * U / (q * W ^ 2)) - q * v * Nd) / d))) (JKs - J0s) = W / (2 * (JKs - J0s)) := by
  subst eJKs eJ0s
  have hder : HasDerivAt (fun d ↦ W * (1 - √((q * v * (Nd + 2 * ep * U / (q * W ^ 2)) - q * v * Nd) / d))) _ (q * v * (Nd + 2 * ep * U / (q * W ^ 2)) - q * v * Nd) :=
    ((((hasDerivAt_const _ (q * v * (Nd + 2 * ep * U / (q * W ^ 2)) - q * v * Nd)).fun_div (hasDerivAt_id' _) (by positivity)).sqrt (by positivity)).const_sub 1).const_mul W
  rw [hder.deriv]
  field_simp
  ring

end KirkEffectInAnNP
